import Mathlib

/-!
# The two-carrier Hall coefficient: field dependence and limiting forms

A uniform, isotropic layer in a perpendicular magnetic field B contains holes (density p, mobility μh) and electrons (density n, mobility μe). They drift classically and independently, with constant densities and mobilities and no net transverse current. The formula for the Hall coefficient R_H is taken as given.

With elementary charge e, rs is the reduced coefficient r = e·p·R_H and r0s its zero-field value. The variables are nu = ν = n/p, b = μe/μh, be = β = μh·B and z = 1−ν. For p≠n, R_H runs from R₀ at zero field to R∞ = 1/(e(p−n)), so (1−ν)r = R_H/R∞. The relative step height κ is kap. Further, bc2 is (μh·Bc)², with Bc the crossover field at half step; usq is u² = (B/Bc)²; and bs2 is (μh·B*)², with B* the scale in the high-field form R_H ≈ R∞(1−B*²/B²).
-/

open Real

namespace TheTwoCarrierHallCoefficientField

/-- Exchanging holes and electrons gives the symmetry r(ν, b, β) = −(1/ν)·r(1/ν, 1/b, bβ). -/
theorem reduced_hall_coefficient_carrier_exchange (nu b be rs : ℝ) (hnu : 0 < nu) (hb : 0 < b) (hbe : 0 < be)
    (hne : (1 + nu * b) ^ 2 + (1 - nu) ^ 2 * b ^ 2 * be ^ 2 ≠ 0)
    (hne1 : (1 + 1 / nu * (1 / b)) ^ 2 + (1 - 1 / nu) ^ 2 * (1 / b) ^ 2 * (b * be) ^ 2 ≠ 0)
    (ers : rs = (1 - nu * b ^ 2 + (1 - nu) * b ^ 2 * be ^ 2) / ((1 + nu * b) ^ 2 + (1 - nu) ^ 2 * b ^ 2 * be ^ 2)) :
    (-((1 - 1 / nu * (1 / b) ^ 2 + (1 - 1 / nu) * (1 / b) ^ 2 * (b * be) ^ 2) / ((1 + 1 / nu * (1 / b)) ^ 2 + (1 - 1 / nu) ^ 2 * (1 / b) ^ 2 * (b * be) ^ 2))) / nu = rs := by
  subst ers
  field_simp
  ring

/-- For unequal densities, the ratio R_H/R∞ = (1−ν)r equals 1 − κ/(1+u²), where κ = ν(1+b)²/(1+νb)². -/
theorem hall_coefficient_is_lorentzian_step (nu b be kap rs bc2 usq : ℝ) (hnu : 0 < nu) (hb : 0 < b) (hbe : 0 < be)
    (hne : (1 + nu * b) ^ 2 + (1 - nu) ^ 2 * b ^ 2 * be ^ 2 ≠ 0)
    (hne1 : (1 - nu) ^ 2 * b ^ 2 ≠ 0) (hne2 : bc2 ≠ 0) (hne3 : 1 + usq ≠ 0)
    (ekap : kap = nu * (1 + b) ^ 2 / (1 + nu * b) ^ 2)
    (ers : rs = (1 - nu * b ^ 2 + (1 - nu) * b ^ 2 * be ^ 2) / ((1 + nu * b) ^ 2 + (1 - nu) ^ 2 * b ^ 2 * be ^ 2))
    (ebc2 : bc2 = (1 + nu * b) ^ 2 / ((1 - nu) ^ 2 * b ^ 2)) (eusq : usq = be ^ 2 / bc2) :
    (1 - nu) * rs = 1 - kap / (1 + usq) := by
  subst eusq ebc2 ers ekap
  field_simp
  ring

/-- With r taken at zero field, 1 − (1−ν)r equals κ = ν(1+b)²/(1+νb)². For unequal densities this is the relative step height 1 − R₀/R∞. -/
theorem step_height_from_zero_field_coefficient (nu b kap : ℝ) (hnu : 0 < nu) (hb : 0 < b)
    (hne : (1 + nu * b) ^ 2 + (1 - nu) ^ 2 * b ^ 2 * 0 ^ 2 ≠ 0)
    (ekap : kap = nu * (1 + b) ^ 2 / (1 + nu * b) ^ 2) :
    1 - (1 - nu) * ((1 - nu * b ^ 2 + (1 - nu) * b ^ 2 * 0 ^ 2) / ((1 + nu * b) ^ 2 + (1 - nu) ^ 2 * b ^ 2 * 0 ^ 2)) = kap := by
  subst ekap
  field_simp
  ring

/-- For unequal densities, κ·(μh·Bc)² equals (μh·B*)² = ν(1+1/b)²/(1−ν)². -/
theorem high_field_scale_sq_eq_step_height_mul_crossover_sq (nu b bc2 bs2 kap : ℝ) (hnu : 0 < nu) (hb : 0 < b) (hne : (1 - nu) ^ 2 * b ^ 2 ≠ 0)
    (hne1 : (1 - nu) ^ 2 ≠ 0) (ebc2 : bc2 = (1 + nu * b) ^ 2 / ((1 - nu) ^ 2 * b ^ 2))
    (ebs2 : bs2 = nu * (1 + 1 / b) ^ 2 / (1 - nu) ^ 2)
    (ekap : kap = nu * (1 + b) ^ 2 / (1 + nu * b) ^ 2) :
    kap * bc2 = bs2 := by
  subst ekap ebs2 ebc2
  field_simp
  ring

/-- For unequal densities, (κ−1)·(μh·Bc)² = (ν − 1/b²)/(1−ν). When κ > 1, these are two expressions for β² at the field where the Hall coefficient changes sign. -/
theorem sign_reversal_field_sq_two_forms (nu b bc2 kap : ℝ) (hnu : 0 < nu) (hb : 0 < b) (hne : (1 - nu) ^ 2 * b ^ 2 ≠ 0)
    (hne1 : 1 - nu ≠ 0) (ebc2 : bc2 = (1 + nu * b) ^ 2 / ((1 - nu) ^ 2 * b ^ 2))
    (ekap : kap = nu * (1 + b) ^ 2 / (1 + nu * b) ^ 2) :
    (kap - 1) * bc2 = (nu - 1 / b ^ 2) / (1 - nu) := by
  subst ekap ebc2
  field_simp
  ring

/-- With numerator and denominator ordered in powers of the density ratio, r = [1 + b²β² − νb²(1+β²)] / [1 + b²β² + 2νb(1−bβ²) + ν²b²(1+β²)]. -/
theorem reduced_hall_coefficient_in_powers_of_density_ratio (nu b be rs : ℝ) (hnu : 0 < nu) (hb : 0 < b) (hbe : 0 < be)
    (hne : (1 + nu * b) ^ 2 + (1 - nu) ^ 2 * b ^ 2 * be ^ 2 ≠ 0)
    (hne1 : 1 + b ^ 2 * be ^ 2 + 2 * nu * b * (1 - b * be ^ 2) + nu ^ 2 * b ^ 2 * (1 + be ^ 2) ≠ 0)
    (ers : rs = (1 - nu * b ^ 2 + (1 - nu) * b ^ 2 * be ^ 2) / ((1 + nu * b) ^ 2 + (1 - nu) ^ 2 * b ^ 2 * be ^ 2)) :
    rs = (1 + b ^ 2 * be ^ 2 - nu * b ^ 2 * (1 + be ^ 2)) / (1 + b ^ 2 * be ^ 2 + 2 * nu * b * (1 - b * be ^ 2) + nu ^ 2 * b ^ 2 * (1 + be ^ 2)) := by
  subst ers
  ring

/-- The expression for ν·r = e·n·R_H as a rational function of 1/ν takes the value −1 when 1/ν is set to 0, the case of electrons alone. -/
theorem scaled_hall_coefficient_at_zero_inverse_density_ratio (b be : ℝ) (hb : 0 < b) (hbe : 0 < be)
    (hne : 0 ^ 2 * (1 + b ^ 2 * be ^ 2) + 2 * 0 * b * (1 - b * be ^ 2) + b ^ 2 * (1 + be ^ 2) ≠ 0) :
    (0 * (1 + b ^ 2 * be ^ 2) - b ^ 2 * (1 + be ^ 2)) / (0 ^ 2 * (1 + b ^ 2 * be ^ 2) + 2 * 0 * b * (1 - b * be ^ 2) + b ^ 2 * (1 + be ^ 2)) = -1 := by
  field_simp
  ring

/-- At equal densities, ν = 1, the reduced coefficient equals (1−b)/(1+b) at every positive field. -/
theorem hall_coefficient_field_independent_at_equal_densities (b be : ℝ) (hb : 0 < b) (hbe : 0 < be)
    (hne : (1 + 1 * b) ^ 2 + (1 - 1) ^ 2 * b ^ 2 * be ^ 2 ≠ 0) :
    (1 - 1 * b ^ 2 + (1 - 1) * b ^ 2 * be ^ 2) / ((1 + 1 * b) ^ 2 + (1 - 1) ^ 2 * b ^ 2 * be ^ 2) = (1 - b) / (1 + b) := by
  field_simp
  ring

/-- In terms of the relative hole excess z = 1−ν > 0, the reduced coefficient is r = [1 − b² + zb²(1+β²)] / [(1+b−zb)² + z²b²β²]. -/
theorem reduced_hall_coefficient_in_density_imbalance (b be z : ℝ) (hb : 0 < b) (hbe : 0 < be) (hz : 0 < z)
    (hne : (1 + (1 - z) * b) ^ 2 + (1 - (1 - z)) ^ 2 * b ^ 2 * be ^ 2 ≠ 0)
    (hne1 : (1 + b - z * b) ^ 2 + z ^ 2 * b ^ 2 * be ^ 2 ≠ 0) :
    (1 - (1 - z) * b ^ 2 + (1 - (1 - z)) * b ^ 2 * be ^ 2) / ((1 + (1 - z) * b) ^ 2 + (1 - (1 - z)) ^ 2 * b ^ 2 * be ^ 2) = (1 - b ^ 2 + z * b ^ 2 * (1 + be ^ 2)) / ((1 + b - z * b) ^ 2 + z ^ 2 * b ^ 2 * be ^ 2) := by
  ring

/-- The function (1+νb)/(1−ν), which is μe·Bc for ν < 1, has derivative 1+b with respect to ν at ν = 0. -/
theorem crossover_field_slope_at_zero_density_ratio (b : ℝ) (hb : 0 < b) :
    deriv (fun nu ↦ (1 + nu * b) / (1 - nu)) 0 = 1 + b := by
  have hder : HasDerivAt (fun nu ↦ (1 + nu * b) / (1 - nu)) _ 0 :=
    (((hasDerivAt_id' _).mul_const b).const_add 1).fun_div ((hasDerivAt_id' _).const_sub 1) (by positivity)
  rw [hder.deriv]
  ring

/-- The zero-field reduced coefficient (1−νb²)/(1+νb)² can be written as −νb²·[1 − 1/(νb²)]/(1+νb)². -/
theorem zero_field_coefficient_factored_by_nu_b_sq (nu b r0s : ℝ) (hnu : 0 < nu) (hb : 0 < b)
    (er0s : r0s = (1 - nu * b ^ 2) / (1 + nu * b) ^ 2) :
    r0s = (-nu) * b ^ 2 * (1 - 1 / (nu * b ^ 2)) / (1 + nu * b) ^ 2 := by
  subst er0s
  field_simp
  ring

/-- The zero-field reduced coefficient (1−νb²)/(1+νb)² can be written as −(1/ν)·[1 − 1/(νb²)]/[1 + 1/(νb)]². -/
theorem zero_field_coefficient_factored_by_inverse_nu (nu b r0s : ℝ) (hnu : 0 < nu) (hb : 0 < b)
    (er0s : r0s = (1 - nu * b ^ 2) / (1 + nu * b) ^ 2) :
    r0s = (-(1 - 1 / (nu * b ^ 2))) / (nu * (1 + 1 / (nu * b)) ^ 2) := by
  subst er0s
  field_simp
  ring

end TheTwoCarrierHallCoefficientField
